import Mathlib

/-!
# Direction memory in the escape of hot holes from a thin silicide film

A hot hole in a thin silicide film on p-type silicon meets the Schottky barrier, and after each failure to escape it may return for another attempt. The surfaces are planar, and a surviving hole keeps its energy. The first encounter is certain and has a randomised direction.

P is the escape probability at an encounter with randomised direction, and g is the probability that a hole that has failed survives to its next encounter. s is the probability that a surviving hole arrives there with its angle to the interface normal unchanged, in which case it fails again; otherwise its direction has been randomised. Survival and retention of direction are independent, with the same probabilities for every trip.

Y0sym is the total escape probability if the direction is randomised after every failure (s = 0), and Ysym is the total escape probability for general s.
-/

open Real

namespace DirectionMemoryInTheEscapeOf

/-- The total escape probability with direction memory equals the randomised value Y0sym multiplied by (1 − g·s)/(1 − g·s·Y0sym). -/
theorem escape_probability_with_memory_from_randomised_value (P g s Y0sym Ysym : ℝ) (hP : 0 < P) (hg : 0 < g) (hs : 0 < s) (hne : 1 - g * (1 - P) ≠ 0)
    (hne1 : 1 - g + g * (1 - s) * P ≠ 0) (hne2 : 1 - g * s * Y0sym ≠ 0)
    (eY0sym : Y0sym = P / (1 - g * (1 - P)))
    (eYsym : Ysym = P * (1 - g * s) / (1 - g + g * (1 - s) * P)) :
    Ysym = Y0sym * (1 - g * s) / (1 - g * s * Y0sym) := by
  subst eYsym eY0sym
  field_simp
  ring

/-- At s = 0, the derivative of the total escape probability with respect to s, at fixed P and g, is −g·Y0sym·(1 − Y0sym). -/
theorem deriv_escape_probability_at_zero_memory (P g Y0sym : ℝ) (hP : 0 < P) (hg : 0 < g) (hne : 1 - g * (1 - P) ≠ 0)
    (hne1 : 1 - g + g * (1 - 0) * P ≠ 0) (eY0sym : Y0sym = P / (1 - g * (1 - P))) :
    deriv (fun s ↦ P * (1 - g * s) / (1 - g + g * (1 - s) * P)) 0 = (-g) * Y0sym * (1 - Y0sym) := by
  subst eY0sym
  have hder : HasDerivAt (fun s ↦ P * (1 - g * s) / (1 - g + g * (1 - s) * P)) _ 0 :=
    ((((hasDerivAt_id' _).const_mul g).const_sub 1).const_mul P).fun_div (((((hasDerivAt_id' _).const_sub 1).const_mul g).mul_const P).const_add (1 - g)) (by positivity)
  rw [hder.deriv]
  grind

/-- The probability that a hole that has failed survives to its next encounter with randomised direction is g·(1 − s)/(1 − g·s). At s = 0, the derivative of its natural logarithm with respect to s, at fixed g, is −(1 − g). -/
theorem deriv_log_survival_to_randomised_encounter_at_zero_memory (g : ℝ) (hg : 0 < g) (hne : 1 - g * 0 ≠ 0) :
    deriv (fun s ↦ log (g * (1 - s) / (1 - g * s))) 0 = -(1 - g) := by
  have hder : HasDerivAt (fun s ↦ log (g * (1 - s) / (1 - g * s))) _ 0 :=
    ((((hasDerivAt_id' _).const_sub 1).const_mul g).fun_div (((hasDerivAt_id' _).const_mul g).const_sub 1) (by positivity)).log (by positivity)
  rw [hder.deriv]
  field_simp
  ring

end DirectionMemoryInTheEscapeOf
